import Mathlib

/-!
# Readsorption in thermal desorption: peak curvature and modes of a porous film

An adsorbed layer, heated at constant rate β in a pumped chamber, desorbs with first-order rate constant kk = ν·exp(−E/(k_B·T)) and readsorbs with constant sticking probability ss. The gas is quasi-steady. For uniform flux, readsorption divides kk by a constant 1+R, and the gas density n obeys d(ln n)/dT = E/(k_B·T²) − kk/(β(1+R)), which vanishes at the peak temperature T_p. With y = T/T_p and xx = E/(k_B·T_p), this reads d(ln n)/dy = xx/y² − xx·exp(xx − xx/y).

In a porous film with Knudsen transport, aa is the pore wall area per film volume. The flow per face area is −GG·∂J/∂z, where J is the flux onto the walls and z the distance from the substrate. The coverage σ obeys ∂σ/∂t = −kk·σ + ss·J. For a mode cos(th·z) with wave number th (an inverse length), the pore gas balance gives J = aa·kk·σ/(aa·ss + GG·th²).
-/

open Real

namespace ReadsorptionInThermalDesorptionPeakCurvature

/-- For xx > 0, the logarithmic slope xx/y² − xx·exp(xx − xx/y) of the quasi-steady desorption curve has the derivative −xx·(xx + 2) with respect to the reduced temperature y at the peak, y = 1. -/
theorem log_desorption_curve_curvature_at_peak (xx : ℝ) (hxx : 0 < xx) :
    deriv (fun y ↦ xx / y ^ 2 - xx * exp (xx - xx / y)) 1 = (-xx) * (xx + 2) := by
  have hder : HasDerivAt (fun y ↦ xx / y ^ 2 - xx * exp (xx - xx / y)) _ 1 :=
    ((hasDerivAt_const _ xx).fun_div ((hasDerivAt_id' _).fun_pow 2) (by positivity)).fun_sub ((((hasDerivAt_const _ xx).fun_div (hasDerivAt_id' _) (by positivity)).const_sub xx).exp.const_mul xx)
  rw [hder.deriv]
  simp
  ring

/-- For positive parameters, the desorption term −kk and the readsorption term ss·aa·kk/(aa·ss + GG·th²) of a film mode, both per unit coverage amplitude, add up to −kk/(1 + R_j). Here R_j = aa·ss/(GG·th²) is the readsorption number of the mode. -/
theorem film_mode_net_rate_eq_desorption_rate_div_one_add_readsorption_number (kk ss aa GG th : ℝ) (hkk : 0 < kk) (hss : 0 < ss) (haa : 0 < aa) (hGG : 0 < GG)
    (hth : 0 < th) :
    (-kk) + ss * aa * kk / (aa * ss + GG * th ^ 2) = (-kk) / (1 + aa * ss / (GG * th ^ 2)) := by
  field_simp
  ring

end ReadsorptionInThermalDesorptionPeakCurvature
